import Mathlib

/-!
# Salt transport and faradaic convection between two lithium electrodes

A dissolved lithium salt carries current between planar lithium electrodes, from the anode at x = 0 to the cathode at x = Ls. Transport is one-dimensional and isothermal, the liquid is electroneutral, and Ds, tt and Vs are constant.

Ds is the salt diffusivity in the volume-average frame, tt the cation transference number relative to the solvent, Vs the partial molar volume of the salt, and j the current density divided by the Faraday constant. cs is the salt concentration, gr its derivative in x, w0 the solvent velocity, and vv the volume-average velocity. Nz is the ion flux without the migration terms; Np and Nm are the cation and anion fluxes.

ks and q both denote (1 − tt)·j·Vs·Ls/Ds. prof is the steady concentration at x at the limiting current, yb the mean concentration times Vs, and As the prefactor in 1 − c·Vs = As·exp(q·x/Ls), with c the local concentration.
-/

open Real

namespace SaltTransportAndFaradaicConvectionBetween

/-- For positive gr and w0, the salt flux without migration, given relative to the solvent velocity, equals diffusion with diffusivity Ds plus convection at the volume-average velocity. -/
theorem salt_flux_in_volume_average_frame (Ds Vs gr cs w0 Nz : ℝ) (hDs : 0 < Ds) (hVs : 0 < Vs) (hgr : 0 < gr) (hcs : 0 < cs)
    (hw0 : 0 < w0) (hne : 1 - cs * Vs ≠ 0) (eNz : Nz = cs * w0 - Ds * gr / (1 - cs * Vs)) :
    (-Ds) * gr + cs * ((1 - cs * Vs) * w0 + Vs * Nz) = Nz := by
  subst eNz
  field_simp
  ring

/-- For positive gr and w0, the anion flux is the sum of diffusion, migration and convection at the volume-average velocity vv. Here the cation is assigned the partial molar volume (1 − tt)·Vs and the anion tt·Vs. -/
theorem anion_flux_in_volume_average_frame (Ds j Vs gr cs w0 tt Nz Nm Np vv : ℝ) (hDs : 0 < Ds) (hj : 0 < j) (hVs : 0 < Vs)
    (hgr : 0 < gr) (hcs : 0 < cs) (hw0 : 0 < w0) (htt : 0 < tt) (hne : 1 - cs * Vs ≠ 0)
    (eNz : Nz = cs * w0 - Ds * gr / (1 - cs * Vs)) (eNm : Nm = Nz - (1 - tt) * j)
    (eNp : Np = Nz + tt * j)
    (evv : vv = (1 - cs * Vs) * w0 + (1 - tt) * Vs * Np + tt * Vs * Nm) :
    (-Ds) * gr - (1 - tt) * j + cs * vv = Nm := by
  subst evv eNp eNm eNz
  field_simp
  ring

/-- The exponential concentration profile at the limiting current satisfies the steady transport equation Ds·dc/dx = −(1 − tt)·j·(1 − Vs·c). -/
theorem limiting_profile_satisfies_steady_transport_equation (x Ls Ds j Vs tt ks prof : ℝ) (hx : 0 < x) (hLs : 0 < Ls) (hDs : 0 < Ds) (hj : 0 < j)
    (hVs : 0 < Vs) (htt : 0 < tt) (eks : ks = (1 - tt) * j * Vs * Ls / Ds)
    (eprof : prof = (1 - exp ((-ks) * (1 - x / Ls))) / Vs) :
    Ds * deriv (fun x ↦ (1 - exp ((-((1 - tt) * j * Vs * Ls / Ds)) * (1 - x / Ls))) / Vs) x = (-(1 - tt)) * j * (1 - Vs * prof) := by
  subst eprof eks
  have hder : HasDerivAt (fun x ↦ (1 - exp ((-((1 - tt) * j * Vs * Ls / Ds)) * (1 - x / Ls))) / Vs) _ x :=
    (((((hasDerivAt_id' _).div_const Ls).const_sub 1).const_mul (-((1 - tt) * j * Vs * Ls / Ds))).exp.const_sub 1).div_const Vs
  rw [hder.deriv]
  field_simp
  ring

/-- With As = (1 − yb)·q/(exp q − 1), the salt volume fraction at the cathode, 1 − As·exp q, equals 1 − (1 − yb)·q/(1 − exp(−q)). -/
theorem cathode_salt_volume_fraction_from_mean (q yb As : ℝ) (hq : 0 < q) (hyb : 0 < yb) (hne : exp q - 1 ≠ 0) (hne1 : 1 - exp (-q) ≠ 0)
    (eAs : As = (1 - yb) * q / (exp q - 1)) :
    1 - As * exp q = 1 - (1 - yb) * q / (1 - exp (-q)) := by
  subst eAs
  simp only [Real.exp_add, Real.exp_sub, Real.exp_neg]
  field_simp

end SaltTransportAndFaradaicConvectionBetween
